import Mathlib

/-!
# Current and recombination position in an ambipolar transistor channel

In a long ambipolar transistor channel, electrons from the source and holes from the drain recombine at one point. The gradual-channel approximation, constant mobilities and constant offsets between film and quasi-Fermi potentials are assumed. Us or us is the electron overdrive at the source, Ups the hole overdrive at the drain, Ss their sum, and ks and kps the electron and hole mobilities. bs is channel width times gate capacitance per area, Ls the channel length, Isym the current for ideal contacts, xz the distance from source to recombination point, and ds the distance from that point. ue and uh are gate voltage minus flat-band voltage minus film potential in the electron and hole sections. den is ks·us² + kps·(Ss − us)². Source and drain contact resistances are rs·bn and rs·bd, with common scale rs.
-/

open Real

namespace CurrentAndRecombinationPositionInAn

/-- In the electron section, the square-root profile of the gate drive satisfies the channel equation with the current Isym at every distance ds > 0 from the recombination point. -/
theorem electron_section_profile_carries_current (Us Ups ks kps bs Ls ds Isym xz ue : ℝ) (hUs : 0 < Us) (hUps : 0 < Ups) (hks : 0 < ks)
    (hkps : 0 < kps) (hbs : 0 < bs) (hLs : 0 < Ls) (hds : 0 < ds)
    (eIsym : Isym = bs / (2 * Ls) * (ks * Us ^ 2 + kps * Ups ^ 2))
    (exz : xz = Ls * ks * Us ^ 2 / (ks * Us ^ 2 + kps * Ups ^ 2))
    (eue : ue = Us * √(ds / xz)) :
    bs * ks * ue * deriv (fun ds ↦ Us * √(ds / (Ls * ks * Us ^ 2 / (ks * Us ^ 2 + kps * Ups ^ 2)))) ds = Isym := by
  subst eue exz eIsym
  have hder : HasDerivAt (fun ds ↦ Us * √(ds / (Ls * ks * Us ^ 2 / (ks * Us ^ 2 + kps * Ups ^ 2)))) _ ds :=
    (((hasDerivAt_id' _).div_const (Ls * ks * Us ^ 2 / (ks * Us ^ 2 + kps * Ups ^ 2))).sqrt (by positivity)).const_mul Us
  rw [hder.deriv]
  field_simp

/-- In the hole section, the negative square-root profile of the gate drive satisfies the channel equation with the same current Isym at every distance ds > 0 from the recombination point. -/
theorem hole_section_profile_carries_current (Us Ups ks kps bs Ls ds Isym xz uh : ℝ) (hUs : 0 < Us) (hUps : 0 < Ups) (hks : 0 < ks)
    (hkps : 0 < kps) (hbs : 0 < bs) (hLs : 0 < Ls) (hds : 0 < ds) (hne : Ls - xz ≠ 0)
    (hne1 : Ls - Ls * ks * Us ^ 2 / (ks * Us ^ 2 + kps * Ups ^ 2) ≠ 0)
    (eIsym : Isym = bs / (2 * Ls) * (ks * Us ^ 2 + kps * Ups ^ 2))
    (exz : xz = Ls * ks * Us ^ 2 / (ks * Us ^ 2 + kps * Ups ^ 2))
    (euh : uh = (-Ups) * √(ds / (Ls - xz))) :
    bs * kps * uh * deriv (fun ds ↦ (-Ups) * √(ds / (Ls - Ls * ks * Us ^ 2 / (ks * Us ^ 2 + kps * Ups ^ 2)))) ds = Isym := by
  subst euh exz eIsym
  have hder : HasDerivAt (fun ds ↦ (-Ups) * √(ds / (Ls - Ls * ks * Us ^ 2 / (ks * Us ^ 2 + kps * Ups ^ 2)))) _ ds :=
    (((hasDerivAt_id' _).div_const (Ls - Ls * ks * Us ^ 2 / (ks * Us ^ 2 + kps * Ups ^ 2))).sqrt (by positivity)).const_mul (-Ups)
  rw [hder.deriv]
  field_simp
  ring

/-- With the sum of the overdrives held fixed, the derivative of the relative recombination position with respect to the electron overdrive is 2·ks·kps·us·(Ss − us)·Ss / den². -/
theorem deriv_recombination_position_wrt_electron_overdrive (ks kps us Ss den : ℝ) (hks : 0 < ks) (hkps : 0 < kps) (hus : 0 < us) (hSs : 0 < Ss)
    (hne : ks * us ^ 2 + kps * (Ss - us) ^ 2 ≠ 0) (hne1 : den ^ 2 ≠ 0)
    (eden : den = ks * us ^ 2 + kps * (Ss - us) ^ 2) :
    deriv (fun us ↦ ks * us ^ 2 / (ks * us ^ 2 + kps * (Ss - us) ^ 2)) us = 2 * ks * kps * us * (Ss - us) * Ss / den ^ 2 := by
  subst eden
  have hder : HasDerivAt (fun us ↦ ks * us ^ 2 / (ks * us ^ 2 + kps * (Ss - us) ^ 2)) _ us :=
    (((hasDerivAt_id' _).fun_pow 2).const_mul ks).fun_div ((((hasDerivAt_id' _).fun_pow 2).const_mul ks).fun_add ((((hasDerivAt_id' _).const_sub Ss).fun_pow 2).const_mul kps)) hne
  rw [hder.deriv]
  ring

/-- When the electron overdrive is kps·Ss/(ks + kps), the sum of the squared overdrives, each weighted by its carrier's mobility, equals ks·kps·Ss²/(ks + kps). -/
theorem weighted_overdrive_sum_at_balanced_overdrives (ks kps Ss : ℝ) (hks : 0 < ks) (hkps : 0 < kps) (hSs : 0 < Ss) :
    ks * (kps * Ss / (ks + kps)) ^ 2 + kps * (Ss - kps * Ss / (ks + kps)) ^ 2 = ks * kps * Ss ^ 2 / (ks + kps) := by
  field_simp
  ring

/-- At the electron overdrive kps·Ss/(ks + kps), the recombination point lies at the fraction kps/(ks + kps) of the channel length from the source. -/
theorem recombination_position_at_balanced_overdrives (ks kps Ss : ℝ) (hks : 0 < ks) (hkps : 0 < kps) (hSs : 0 < Ss)
    (hne : ks * (kps * Ss / (ks + kps)) ^ 2 + kps * (Ss - kps * Ss / (ks + kps)) ^ 2 ≠ 0) :
    ks * (kps * Ss / (ks + kps)) ^ 2 / (ks * (kps * Ss / (ks + kps)) ^ 2 + kps * (Ss - kps * Ss / (ks + kps)) ^ 2) = kps / (ks + kps) := by
  field_simp
  ring

/-- The overdrives are reduced by the voltage drops that the ideal-contact current causes at the contact resistances. The derivative of the resulting current with respect to the resistance scale rs, at rs = 0, is −Isym·(bs/Ls)·(ks·Us·bn + kps·Ups·bd). -/
theorem first_order_current_change_from_contact_resistance (Us Ups ks kps bs Ls bn bd Isym : ℝ) (hUs : 0 < Us) (hUps : 0 < Ups) (hks : 0 < ks)
    (hkps : 0 < kps) (hbs : 0 < bs) (hLs : 0 < Ls) (hbn : 0 < bn) (hbd : 0 < bd)
    (eIsym : Isym = bs / (2 * Ls) * (ks * Us ^ 2 + kps * Ups ^ 2)) :
    deriv (fun rs ↦ bs / (2 * Ls) * (ks * (Us - rs * bn * (bs / (2 * Ls) * (ks * Us ^ 2 + kps * Ups ^ 2))) ^ 2 + kps * (Ups - rs * bd * (bs / (2 * Ls) * (ks * Us ^ 2 + kps * Ups ^ 2))) ^ 2)) 0 = (-Isym) * bs / Ls * (ks * Us * bn + kps * Ups * bd) := by
  subst eIsym
  have hder : HasDerivAt (fun rs ↦ bs / (2 * Ls) * (ks * (Us - rs * bn * (bs / (2 * Ls) * (ks * Us ^ 2 + kps * Ups ^ 2))) ^ 2 + kps * (Ups - rs * bd * (bs / (2 * Ls) * (ks * Us ^ 2 + kps * Ups ^ 2))) ^ 2)) _ 0 :=
    (((((((hasDerivAt_id' _).mul_const bn).mul_const (bs / (2 * Ls) * (ks * Us ^ 2 + kps * Ups ^ 2))).const_sub Us).fun_pow 2).const_mul ks).fun_add ((((((hasDerivAt_id' _).mul_const bd).mul_const (bs / (2 * Ls) * (ks * Us ^ 2 + kps * Ups ^ 2))).const_sub Ups).fun_pow 2).const_mul kps)).const_mul (bs / (2 * Ls))
  rw [hder.deriv]
  ring

end CurrentAndRecombinationPositionInAn
